import Mathlib

/-!
# Photophoretic force on an opaque sphere in a free-molecular gas

An opaque black sphere (radius rad, thermal conductivity ks, mass density rhos) is lit by a uniform beam of irradiance Is in a free-molecular ideal gas at pressure ps and temperature ts. Molecules are re-emitted diffusely with thermal accommodation coefficient bs. The sphere's steady temperature excess u over the gas obeys Laplace's equation, with ks·∂u/∂r + hs·u equal to the absorbed flux at the surface. Here r is the distance from the centre, hs is the heat-loss coefficient (gas plus radiation), and Bi = hs·rad/ks. Temperature and flux are expanded in Legendre polynomials: qs is the flux's degree-2 coefficient, and ll is a degree, treated as real. For small Bi and small heating, the photophoretic force is approximately F₀ = π·bs·rad³·ps·Is/(6·ks·ts), an expression taken as given. The gravitational acceleration is gs and the speed of light is cs.
-/

open Real

namespace PhotophoreticForceOnAnOpaqueSphere

/-- The radial part A₂·(r/rad)² of the degree-2 temperature mode, with A₂ = rad·qs/(ks·(2 + Bi)), satisfies the surface heat balance: at r = rad, ks times its derivative with respect to r plus hs times its value equals qs. -/
theorem degree_two_mode_satisfies_surface_heat_balance (rad ks hs qs : ℝ) (hrad : 0 < rad) (hks : 0 < ks) (hhs : 0 < hs) (hqs : 0 < qs) :
    ks * deriv (fun r ↦ rad * qs / (ks * (2 + hs * rad / ks)) * (r / rad) ^ 2) rad + hs * rad * qs / (ks * (2 + hs * rad / ks)) * (rad / rad) ^ 2 = qs := by
  have hder : HasDerivAt (fun r ↦ rad * qs / (ks * (2 + hs * rad / ks)) * (r / rad) ^ 2) _ rad :=
    (((hasDerivAt_id' _).div_const rad).fun_pow 2).const_mul (rad * qs / (ks * (2 + hs * rad / ks)))
  rw [hder.deriv]
  field_simp
  ring

/-- For positive ll ≠ 1, the sum (2·ll + 1)/((ll + 3)(ll + 2)) + 4(2·ll + 1)/((ll + 3)(ll + 2)(ll − 1)) equals 1/(ll − 1) + 1/(ll + 2). The sum is a split form of the factor (2·ll + 1)/((ll − 1)(ll + 2)) in the even Legendre coefficients of the absorbed flux. -/
theorem legendre_flux_factor_partial_fractions (ll : ℝ) (hll : 0 < ll) (hne : (ll + 3) * (ll + 2) * (ll - 1) ≠ 0) (hne1 : ll - 1 ≠ 0) :
    (2 * ll + 1) / ((ll + 3) * (ll + 2)) + (2 * ll + 1) * 4 / ((ll + 3) * (ll + 2) * (ll - 1)) = 1 / (ll - 1) + 1 / (ll + 2) := by
  field_simp
  ring

/-- The ratio of F₀ to the sphere's weight 4π·rad³·rhos·gs/3 equals bs·ps·Is/(8·ks·ts·rhos·gs), which does not contain the radius. -/
theorem photophoretic_force_to_weight_ratio (bs rad ks ts ps Is rhos gs : ℝ) (hbs : 0 < bs) (hrad : 0 < rad) (hks : 0 < ks)
    (hts : 0 < ts) (hps : 0 < ps) (hIs : 0 < Is) (hrhos : 0 < rhos) (hgs : 0 < gs) :
    π * bs * rad ^ 3 * ps * Is / (6 * ks * ts) / (4 * π * rad ^ 3 * rhos * gs / 3) = bs * ps * Is / (8 * ks * ts * rhos * gs) := by
  field_simp
  ring

/-- The ratio of F₀ to the radiation-pressure force π·rad²·Is/cs of the absorbed beam equals bs·rad·ps·cs/(6·ks·ts), which does not contain the irradiance. -/
theorem photophoretic_force_to_radiation_force_ratio (bs rad ks ts ps Is cs : ℝ) (hbs : 0 < bs) (hrad : 0 < rad) (hks : 0 < ks) (hts : 0 < ts)
    (hps : 0 < ps) (hIs : 0 < Is) (hcs : 0 < cs) :
    π * bs * rad ^ 3 * ps * Is / (6 * ks * ts) / (π * rad ^ 2 * Is / cs) = bs * rad * ps * cs / (6 * ks * ts) := by
  field_simp

end PhotophoreticForceOnAnOpaqueSphere
